import Mathlib

/-!
# Folds and cusp of cubic autocatalysis in a membrane-fed gel disc

A gel disc of thickness L exchanges A and B with a stirred reservoir through a membrane that stores nothing and has permeability P for both, with partition coefficients of one. Concentrations in the disc are uniform. The only reaction is A + 2B → 3B, irreversible and isothermal, with rate k[A][B]².

x is the concentration of A in the disc and b that of B in the reservoir, both divided by the reservoir concentration A₀ of A. t = kA₀²L/P is the scaled exchange time. The scaled concentration of B in the disc is taken as 1 + b − x, its steady-state value. For b > 0, steady states obey t = (1 − x)/(x(1 + b − x)²).

For 0 < b < 1/8, two steady states merge at the folds x = (3 ± q)/4, where q = √(1 − 8b): plus for ignition, minus for extinction.
-/

open Real

namespace FoldsAndCuspOfCubicAutocatalysis

/-- The derivative with respect to x of the scaled exchange time that belongs to a steady state x is −(2x² − 3x + 1 + b)/(x²(1 + b − x)³). -/
theorem deriv_steady_state_exchange_time (x b : ℝ) (hx : 0 < x) (hb : 0 < b) (hne : x * (1 + b - x) ^ 2 ≠ 0)
    (hne1 : x ^ 2 * (1 + b - x) ^ 3 ≠ 0) :
    deriv (fun x ↦ (1 - x) / (x * (1 + b - x) ^ 2)) x = (-(2 * x ^ 2 - 3 * x + 1 + b)) / (x ^ 2 * (1 + b - x) ^ 3) := by
  have hder : HasDerivAt (fun x ↦ (1 - x) / (x * (1 + b - x) ^ 2)) _ x :=
    ((hasDerivAt_id' _).const_sub 1).fun_div ((hasDerivAt_id' _).fun_mul (((hasDerivAt_id' _).const_sub (1 + b)).fun_pow 2)) hne
  rw [hder.deriv]
  grind

/-- At the ignition fold x = (3 + q)/4, the steady-state formula for the scaled exchange time gives 64/((3 + q)³(1 − q)). -/
theorem exchange_time_at_ignition_fold (q : ℝ) (hq : 0 < q) (hne : (3 + q) / 4 * (1 + (1 - q ^ 2) / 8 - (3 + q) / 4) ^ 2 ≠ 0)
    (hne1 : (3 + q) ^ 3 * (1 - q) ≠ 0) :
    (1 - (3 + q) / 4) / ((3 + q) / 4 * (1 + (1 - q ^ 2) / 8 - (3 + q) / 4) ^ 2) = 64 / ((3 + q) ^ 3 * (1 - q)) := by
  grind

/-- At the extinction fold x = (3 − q)/4, the steady-state formula for the scaled exchange time gives 64/((3 − q)³(1 + q)). -/
theorem exchange_time_at_extinction_fold (q : ℝ) (hq : 0 < q) (hne : (3 - q) / 4 * (1 + (1 - q ^ 2) / 8 - (3 - q) / 4) ^ 2 ≠ 0)
    (hne1 : (3 - q) ^ 3 * (1 + q) ≠ 0) :
    (1 - (3 - q) / 4) / ((3 - q) / 4 * (1 + (1 - q ^ 2) / 8 - (3 - q) / 4) ^ 2) = 64 / ((3 - q) ^ 3 * (1 + q)) := by
  grind

/-- The product (3 + q)³(1 − q), which is 64 times the reciprocal of the scaled exchange time at ignition, expands to 27 − 18q² − 8q³ − q⁴. -/
theorem inverse_ignition_time_expansion (q : ℝ) (hq : 0 < q) :
    (3 + q) ^ 3 * (1 - q) = 27 - 18 * q ^ 2 - 8 * q ^ 3 - q ^ 4 := by
  ring

/-- The reciprocal of the scaled exchange time at extinction exceeds that at ignition by q³/4. -/
theorem inverse_fold_time_difference (q : ℝ) (hq : 0 < q) :
    (3 - q) ^ 3 * (1 + q) / 64 - (3 + q) ^ 3 * (1 - q) / 64 = q ^ 3 / 4 := by
  ring

/-- At the exchange time of the ignition fold, the steady-state cubic in x has the double root (3 + q)/4. Its remaining root is (3 + q)(1 − q)/4, the state the disc lands on. -/
theorem steady_state_cubic_factors_at_ignition (x q : ℝ) (hx : 0 < x) (hq : 0 < q) :
    x * (1 + (1 - q ^ 2) / 8 - x) ^ 2 - (1 - x) * (3 + q) ^ 3 * (1 - q) / 64 = (x - (3 + q) / 4) ^ 2 * (x - (3 + q) * (1 - q) / 4) := by
  ring

/-- At the exchange time of the extinction fold, the steady-state cubic in x has the double root (3 − q)/4. Its remaining root is (3 − q)(1 + q)/4, the state the disc lands on. -/
theorem steady_state_cubic_factors_at_extinction (x q : ℝ) (hx : 0 < x) (hq : 0 < q) :
    x * (1 + (1 - q ^ 2) / 8 - x) ^ 2 - (1 - x) * (3 - q) ^ 3 * (1 + q) / 64 = (x - (3 - q) / 4) ^ 2 * (x - (3 - q) * (1 + q) / 4) := by
  ring

/-- For b = 1/8 and t = 64/27, the steady-state cubic is the perfect cube (x − 3/4)³. -/
theorem steady_state_cubic_is_cube_at_cusp (x : ℝ) (hx : 0 < x) :
    x * (9 / 8 - x) ^ 2 - 27 / 64 * (1 - x) = (x - 3 / 4) ^ 3 := by
  ring

end FoldsAndCuspOfCubicAutocatalysis
